import Mathlib

/-!
# Luminescence of an excited semiconductor: transition balance, vacuum mode flux and passage through a quantum well

An excited semiconductor plate emits light into vacuum. Its electrons are independent. Conduction and valence states of energies ec and ev have Fermi occupations fcs and fvs, with quasi-Fermi levels Fc and Fv and common thermal energy th = k_BT. One-photon transitions follow the golden rule: for a mode with mean photon number n, emission and absorption carry the factors n+1 and n and share the rate coefficient w.

Es is the photon energy, hs Planck's constant h, cs the speed of light, qs = 2π·Es/(hs·cs) the vacuum wave number, and tha the polar angle in vacuum from the plate's normal.

A ray enters a quantum well with photon occupation n0 and has occupation nray after optical depth tau (absorption net of stimulated emission). The positive number nM stands for the Bose occupation with chemical potential Fc − Fv.
-/

open Real

namespace LuminescenceOfAnExcitedSemiconductorTransition

/-- For one pair of states and one mode, the emission rate minus the absorption rate equals the spontaneous emission rate w·fcs·(1 − fvs) minus w·n·(fvs − fcs), the absorption reduced by stimulated emission. -/
theorem net_emission_rate_eq_spontaneous_minus_net_absorption (ec ev Fc Fv th n w fcs fvs : ℝ) (hec : 0 < ec) (hev : 0 < ev) (hFc : 0 < Fc)
    (hFv : 0 < Fv) (hth : 0 < th) (hn : 0 < n) (hw : 0 < w)
    (efcs : fcs = 1 / (exp ((ec - Fc) / th) + 1))
    (efvs : fvs = 1 / (exp ((ev - Fv) / th) + 1)) :
    w * (n + 1) * fcs * (1 - fvs) - w * n * fvs * (1 - fcs) = w * (fcs * (1 - fvs) - n * (fvs - fcs)) := by
  subst efvs efcs
  ring

/-- The number of vacuum modes of one polarisation per unit volume, energy and solid angle, qs²·(dqs/dEs)/(2π)³, multiplied by the speed of light, equals Es²/(hs³·cs²). -/
theorem light_speed_times_vacuum_mode_density (Es hs cs qs : ℝ) (hEs : 0 < Es) (hhs : 0 < hs) (hcs : 0 < cs)
    (eqs : qs = 2 * π * Es / (hs * cs)) :
    cs * qs ^ 2 * deriv (fun Es ↦ 2 * π * Es / (hs * cs)) Es / (2 * π) ^ 3 = Es ^ 2 / (hs ^ 3 * cs ^ 2) := by
  subst eqs
  have hder : HasDerivAt (fun Es ↦ 2 * π * Es / (hs * cs)) _ Es :=
    ((hasDerivAt_id' _).const_mul (2 * π)).div_const (hs * cs)
  rw [hder.deriv]
  field_simp

/-- With q∥ = qs·sin(tha) at fixed photon energy, the number of parallel wave vectors per unit area, polar angle and azimuth is q∥·(dq∥/dtha)/(2π)². Divided by Planck's constant, it equals Es²·cos(tha)·sin(tha)/(hs³·cs²). -/
theorem parallel_wave_vector_density_over_planck_constant (Es hs cs tha qs : ℝ) (hEs : 0 < Es) (hhs : 0 < hs) (hcs : 0 < cs) (htha : 0 < tha)
    (eqs : qs = 2 * π * Es / (hs * cs)) :
    qs * sin tha * deriv (fun tha ↦ 2 * π * Es / (hs * cs) * sin tha) tha / ((2 * π) ^ 2 * hs) = Es ^ 2 * cos tha * sin tha / (hs ^ 3 * cs ^ 2) := by
  subst eqs
  have hder : HasDerivAt (fun tha ↦ 2 * π * Es / (hs * cs) * sin tha) _ tha :=
    (hasDerivAt_id' _).sin.const_mul (2 * π * Es / (hs * cs))
  rw [hder.deriv]
  field_simp

/-- The ray occupation nray = n0·exp(−tau) + (1 − exp(−tau))·nM satisfies the relaxation equation d(nray)/d(tau) = nM − nray. -/
theorem ray_occupation_satisfies_relaxation_equation (nM n0 tau nray : ℝ) (hnM : 0 < nM) (hn0 : 0 < n0) (htau : 0 < tau)
    (enray : nray = n0 * exp (-tau) + (1 - exp (-tau)) * nM) :
    deriv (fun tau ↦ n0 * exp (-tau) + (1 - exp (-tau)) * nM) tau = nM - nray := by
  subst enray
  have hder : HasDerivAt (fun tau ↦ n0 * exp (-tau) + (1 - exp (-tau)) * nM) _ tau :=
    ((hasDerivAt_id' _).fun_neg.exp.const_mul n0).fun_add (((hasDerivAt_id' _).fun_neg.exp.const_sub 1).mul_const nM)
  rw [hder.deriv]
  ring

end LuminescenceOfAnExcitedSemiconductorTransition
